import Mathlib

/-!
# Apparent current exponent of a self-heating solder microbump

A solder microbump carries the current density X, in units of a reference value. With steady heat flow and constant electrical and thermal resistances, its uniform temperature is T = Ta + b·X², where Ta is the ambient temperature and b the temperature rise at X = 1. Its median life t is assumed to obey ln t = const − en·ln X + G/T. Here en is the current exponent at fixed joint temperature and G = Eₐ/k is the activation energy divided by Boltzmann's constant; both are constant. The apparent exponent is −X·d(ln t)/dX at fixed Ta.

For lives t₁, t₂, t₃ measured at X = 1/2, 1, 2, the weight w defines the slope estimate [(1 − w)·ln(t₁/t₂) + w·ln(t₂/t₃)]/ln 2. At fixed w, independent errors σ in each log life give it the variance (σ/ln 2)²·[(1 − w)² + (2w − 1)² + w²].
-/

open Real

namespace ApparentCurrentExponentOfASelf

/-- For positive X, en, G, Ta and b, the apparent exponent, −X times the X-derivative of the current-dependent part of ln t, equals the intrinsic exponent en plus the self-heating term 2·G·b·X²/T², where T = Ta + b·X². -/
theorem apparent_exponent_eq_intrinsic_plus_heating_term (X en G Ta b : ℝ) (hX : 0 < X) (hen : 0 < en) (hG : 0 < G) (hTa : 0 < Ta) (hb : 0 < b) :
    (-X) * deriv (fun X ↦ (-en) * log X + G / (Ta + b * X ^ 2)) X = en + 2 * G * b * X ^ 2 / (Ta + b * X ^ 2) ^ 2 := by
  have hder : HasDerivAt (fun X ↦ (-en) * log X + G / (Ta + b * X ^ 2)) _ X :=
    (((hasDerivAt_id' _).log (by positivity)).const_mul (-en)).fun_add ((hasDerivAt_const _ G).fun_div ((((hasDerivAt_id' _).fun_pow 2).const_mul b).const_add Ta) (by positivity))
  rw [hder.deriv]
  field_simp
  ring

/-- For a positive weight w, the factor (1 − w)² + (2w − 1)² + w² in the lifetime contribution to the variance of the weighted slope equals 6(w − 1/2)² + 1/2. -/
theorem weighted_slope_variance_factor_completed_square (w : ℝ) (hw : 0 < w) :
    (1 - w) ^ 2 + (2 * w - 1) ^ 2 + w ^ 2 = 6 * (w - 1 / 2) ^ 2 + 1 / 2 := by
  ring

end ApparentCurrentExponentOfASelf
